import Mathlib

/-!
# Diffusion of an aluminium intermediate to two plates with uptake by powder

A dilute intermediate carrying one Al atom per molecule is produced uniformly in an isothermal gas at rest between two unbounded, perfectly absorbing parallel plates. It either diffuses to a plate, joining an alumina film, or is captured by uniformly suspended particles with first-order rate constant kₚ.

The symbol w is the full distance between the plates, x the position measured from the midplane, Ds the diffusion coefficient, Gs the production rate per unit volume, and kap = √(kₚ/Ds) the inverse uptake length, so kₚ = Ds·kap². In the steady state with Fick diffusion, the number density n obeys Ds·d²n/dx² − kₚ·n + Gs = 0 with n(±w/2) = 0. The theorems take as given its solution

n(x) = Gs/(Ds·kap²)·(1 − cosh(kap·x)/cosh(kap·w/2)).

This profile is even in x, so both plates receive the same flux.
-/

open Real

namespace DiffusionOfAnAluminiumIntermediateTo

/-- At the plate x = w/2, the ratio cosh(kap·x)/cosh(kap·w/2) in the density profile equals 1. -/
theorem cosh_ratio_eq_one_at_right_plate (w kap : ℝ) (hw : 0 < w) (hkap : 0 < kap) :
    cosh (kap * (w / 2)) / cosh (kap * w / 2) = 1 := by
  field_simp

/-- At the plate x = −w/2, the ratio cosh(kap·x)/cosh(kap·w/2) in the density profile equals 1. -/
theorem cosh_ratio_eq_one_at_left_plate (w kap : ℝ) (hw : 0 < w) (hkap : 0 < kap) :
    cosh (kap * ((-w) / 2)) / cosh (kap * w / 2) = 1 := by
  simp only [Real.sinh_eq, Real.cosh_eq, Real.tanh_eq_sinh_div_cosh]
  field_simp
  ring

/-- For the given density profile, the diffusive flux −Ds·dn/dx at the plate x = w/2 equals Gs·tanh(kap·w/2)/kap. -/
theorem diffusive_flux_at_plate (w kap Ds Gs : ℝ) (hw : 0 < w) (hkap : 0 < kap) (hDs : 0 < Ds) (hGs : 0 < Gs) :
    (-Ds) * deriv (fun x ↦ Gs / (Ds * kap ^ 2) * (1 - cosh (kap * x) / cosh (kap * w / 2))) (w / 2) = Gs * tanh (kap * w / 2) / kap := by
  have hder : HasDerivAt (fun x ↦ Gs / (Ds * kap ^ 2) * (1 - cosh (kap * x) / cosh (kap * w / 2))) _ (w / 2) :=
    ((((hasDerivAt_id' _).const_mul kap).cosh.div_const (cosh (kap * w / 2))).const_sub 1).const_mul (Gs / (Ds * kap ^ 2))
  rw [hder.deriv]
  rw [Real.tanh_eq_sinh_div_cosh]
  field_simp

/-- For the given density profile, the film share, that is, twice the diffusive flux at x = w/2 divided by the production Gs·w per unit plate area, equals tanh(q)/q with q = kap·w/2. -/
theorem film_share_eq_tanh_q_div_q (w kap Ds Gs : ℝ) (hw : 0 < w) (hkap : 0 < kap) (hDs : 0 < Ds) (hGs : 0 < Gs) :
    (-2) * Ds * deriv (fun x ↦ Gs / (Ds * kap ^ 2) * (1 - cosh (kap * x) / cosh (kap * w / 2))) (w / 2) / (Gs * w) = tanh (kap * w / 2) / (kap * w / 2) := by
  have hder : HasDerivAt (fun x ↦ Gs / (Ds * kap ^ 2) * (1 - cosh (kap * x) / cosh (kap * w / 2))) _ (w / 2) :=
    ((((hasDerivAt_id' _).const_mul kap).cosh.div_const (cosh (kap * w / 2))).const_sub 1).const_mul (Gs / (Ds * kap ^ 2))
  rw [hder.deriv]
  rw [Real.tanh_eq_sinh_div_cosh]
  field_simp

end DiffusionOfAnAluminiumIntermediateTo
